import Mathlib

/-!
# The massless one-loop box: Feynman parameters and error-propagation coefficients for its Laurent data

Consider the massless one-loop scalar box with lightlike external momenta and Euclidean Mandelstam invariants: Sv = −s and Tv = −t are positive. Its Feynman polynomial is F = Sv·α₁α₃ + Tv·α₂α₄. The variables x, y, z parametrise α₁=y(1−x), α₂=z(1−y), α₃=(1−y)(1−z), α₄=xy.

In 4−2ε dimensions, the box times an unknown prefactor expands as c2/ε² + c1/ε + c0 + O(ε), with c2 positive. Define a = c1/c2 and b = c0/c2 − a²/2. The kinematics are inferred from two evaluations sharing the prefactor, which must therefore agree on a − (ln c2)/2. The derivatives below are coefficients for first-order error propagation.

The symbol q2 is the geometric mean √(Sv·Tv), and Yv is the squared logarithm ln²(s/t). The larger of Sv and Tv equals q2·exp(√Yv/2). The six-dimensional box is taken as given: (Yv+π²)/(4·q2·cosh(√Yv/2)).
-/

open Real

namespace TheMasslessOneLoopBoxFeynman

/-- In the variables x, y, z, the Feynman polynomial Sv·α₁α₃ + Tv·α₂α₄ factorises as y(1−y)·[A(1−z) + Bz], where A = Sv(1−x) and B = Tv·x. -/
theorem feynman_polynomial_factorises (x y z Sv Tv : ℝ) (hx : 0 < x) (hy : 0 < y) (hz : 0 < z) (hSv : 0 < Sv) (hTv : 0 < Tv) :
    Sv * y * (1 - x) * (1 - y) * (1 - z) + Tv * z * (1 - y) * x * y = y * (1 - y) * (Sv * (1 - x) * (1 - z) + Tv * x * z) := by
  ring

/-- At fixed c1, the derivative of a = c1/c2 with respect to the double-pole coefficient c2 is −a/c2. -/
theorem deriv_a_wrt_double_pole_coeff (c2 c1 : ℝ) (hc2 : 0 < c2) :
    deriv (fun c2 ↦ c1 / c2) c2 = (-(c1 / c2)) / c2 := by
  have hder : HasDerivAt (fun c2 ↦ c1 / c2) _ c2 :=
    (hasDerivAt_const _ c1).fun_div (hasDerivAt_id' _) (by positivity)
  rw [hder.deriv]
  ring

/-- At fixed c2 and c0, the derivative of b = c0/c2 − a²/2 with respect to the single-pole coefficient c1 is −a/c2. -/
theorem deriv_b_wrt_single_pole_coeff (c2 c1 c0 : ℝ) (hc2 : 0 < c2) :
    deriv (fun c1 ↦ c0 / c2 - (c1 / c2) ^ 2 / 2) c1 = (-(c1 / c2)) / c2 := by
  have hder : HasDerivAt (fun c1 ↦ c0 / c2 - (c1 / c2) ^ 2 / 2) _ c1 :=
    ((((hasDerivAt_id' _).div_const c2).fun_pow 2).div_const 2).const_sub (c0 / c2)
  rw [hder.deriv]
  ring

/-- At fixed c1 and c0, the derivative of b with respect to the double-pole coefficient c2 is (a²/2 − b)/c2. -/
theorem deriv_b_wrt_double_pole_coeff (c2 c1 c0 : ℝ) (hc2 : 0 < c2) :
    deriv (fun c2 ↦ c0 / c2 - (c1 / c2) ^ 2 / 2) c2 = ((c1 / c2) ^ 2 / 2 - (c0 / c2 - (c1 / c2) ^ 2 / 2)) / c2 := by
  have hder : HasDerivAt (fun c2 ↦ c0 / c2 - (c1 / c2) ^ 2 / 2) _ c2 :=
    ((hasDerivAt_const _ c0).fun_div (hasDerivAt_id' _) (by positivity)).fun_sub ((((hasDerivAt_const _ c1).fun_div (hasDerivAt_id' _) (by positivity)).fun_pow 2).div_const 2)
  rw [hder.deriv]
  ring

/-- The squares of the partial derivatives of a − (ln c2)/2 with respect to the pole coefficients c2 and c1 add up to [1 + (a + 1/2)²]/c2². -/
theorem sum_sq_derivs_of_consistency_combination (c2 c1 : ℝ) (hc2 : 0 < c2) :
    (deriv (fun c2 ↦ c1 / c2 - log c2 / 2) c2) ^ 2 + (deriv (fun c1 ↦ c1 / c2 - log c2 / 2) c1) ^ 2 = (1 + (c1 / c2 + 1 / 2) ^ 2) / c2 ^ 2 := by
  have hder1 : HasDerivAt (fun c2 ↦ c1 / c2 - log c2 / 2) _ c2 :=
    ((hasDerivAt_const _ c1).fun_div (hasDerivAt_id' _) (by positivity)).fun_sub (((hasDerivAt_id' _).log (by positivity)).div_const 2)
  have hder2 : HasDerivAt (fun c1 ↦ c1 / c2 - log c2 / 2) _ c1 :=
    ((hasDerivAt_id' _).div_const c2).sub_const (log c2 / 2)
  rw [hder1.deriv, hder2.deriv]
  ring

/-- At fixed q2 and for Yv > 0, the logarithm of the larger invariant q2·exp(√Yv/2) has derivative 1/(4√Yv) with respect to Yv = ln²(s/t). -/
theorem deriv_log_larger_invariant_wrt_squared_log_ratio (q2 Yv : ℝ) (hq2 : 0 < q2) (hYv : 0 < Yv) :
    deriv (fun Yv ↦ log (q2 * exp (√Yv / 2))) Yv = 1 / (4 * √Yv) := by
  have hder : HasDerivAt (fun Yv ↦ log (q2 * exp (√Yv / 2))) _ Yv :=
    ((((hasDerivAt_id' _).sqrt (by positivity)).div_const 2).exp.const_mul q2).log (by positivity)
  rw [hder.deriv]
  field_simp
  ring

/-- At fixed q2 and for Yv > 0, the logarithm of the six-dimensional box expression (Yv + π²)/(4·q2·cosh(√Yv/2)) has derivative 1/(Yv + π²) − tanh(√Yv/2)/(4√Yv) with respect to Yv = ln²(s/t). -/
theorem deriv_log_six_dim_box_wrt_squared_log_ratio (q2 Yv : ℝ) (hq2 : 0 < q2) (hYv : 0 < Yv) :
    deriv (fun Yv ↦ log ((Yv + π ^ 2) / (4 * q2 * cosh (√Yv / 2)))) Yv = 1 / (Yv + π ^ 2) - tanh (√Yv / 2) / (4 * √Yv) := by
  have hder : HasDerivAt (fun Yv ↦ log ((Yv + π ^ 2) / (4 * q2 * cosh (√Yv / 2)))) _ Yv :=
    (((hasDerivAt_id' _).add_const (π ^ 2)).fun_div ((((hasDerivAt_id' _).sqrt (by positivity)).div_const 2).cosh.const_mul (4 * q2)) (by positivity)).log (by positivity)
  rw [hder.deriv]
  simp only [Real.sinh_eq, Real.cosh_eq, Real.tanh_eq_sinh_div_cosh]
  field_simp
  ring

end TheMasslessOneLoopBoxFeynman
